import Mathlib

/-!
# Atom counts and energy of the dimer–adatom–stacking-fault family

In the dimer–adatom–stacking-fault family on a diamond-type (111) surface, a cell comprises N×N primitive surface cells, with N = 2n + 1. It has n(n + 1) adatoms, 2n(2n + 1) upper-layer atoms, half of them faulted, N² − 1 lower-layer atoms, 3n dimers and one corner hole. The n(n − 1) upper-layer atoms without an adatom are rest atoms. Adatoms, rest atoms and the atom beneath the corner hole have one dangling bond each, which brings one electron in a neutral cell. Rest-atom and corner states are taken to hold two electrons each. rho is the number of dangling bonds per primitive surface cell. The energy model is additive, without entropy: ed is the cost per dangling bond, em per dimer and ef per faulted upper-layer atom; dm is the chemical potential of the atom reservoir minus that of the bulk crystal.
-/

open Real

namespace AtomCountsAndEnergyOfThe

/-- Three times the number of upper-layer atoms equals three times the number of lower-layer atoms minus twice the number of dimers. -/
theorem three_upper_layer_eq_three_lower_layer_sub_two_dimers (n : ℝ) (hn : 0 < n) :
    3 * 2 * n * (2 * n + 1) = 3 * ((2 * n + 1) ^ 2 - 1) - 6 * n := by
  ring

/-- The adatoms, upper-layer atoms and lower-layer atoms of a cell together exceed the 2N² atoms of a bulk bilayer by n² − n − 2. -/
theorem excess_atoms_per_cell (n : ℝ) (hn : 0 < n) :
    n * (n + 1) + 2 * n * (2 * n + 1) + (2 * n + 1) ^ 2 - 1 - 2 * (2 * n + 1) ^ 2 = n ^ 2 - n - 2 := by
  ring

/-- The dangling bonds of the adatoms, the rest atoms and the corner atom add up to 2n² + 1 per cell. -/
theorem dangling_bonds_per_cell (n : ℝ) (hn : 0 < n) :
    n * (n + 1) + n * (n - 1) + 1 = 2 * n ^ 2 + 1 := by
  ring

/-- When two electrons for each rest atom and two for the corner atom are subtracted from the 2n² + 1 dangling-bond electrons, 2n − 1 remain for the adatoms. -/
theorem adatom_electrons_per_cell (n : ℝ) (hn : 0 < n) :
    2 * n ^ 2 + 1 - 2 * (n * (n - 1) + 1) = 2 * n - 1 := by
  ring

/-- The number of dangling bonds per primitive surface cell is 1/2 − 1/N + 3/(2N²). -/
theorem dangling_bonds_per_primitive_cell (N rho : ℝ) (hN : 0 < N) (erho : rho = 1 / 2 - 1 / N + 3 / (2 * N ^ 2)) :
    (2 * ((N - 1) / 2) ^ 2 + 1) / N ^ 2 = rho := by
  subst erho
  field_simp
  ring

/-- The number of excess atoms per primitive surface cell is 1/4 − 1/N − 5/(4N²). -/
theorem excess_atoms_per_primitive_cell (N : ℝ) (hN : 0 < N) :
    (((N - 1) / 2) ^ 2 - (N - 1) / 2 - 2) / N ^ 2 = 1 / 4 - 1 / N - 5 / (4 * N ^ 2) := by
  field_simp
  ring

/-- The number of adatom electrons per primitive surface cell, (N − 2)/N², has the derivative (4 − N)/N³ with respect to N. -/
theorem deriv_adatom_electrons_per_primitive_cell (N : ℝ) (hN : 0 < N) :
    deriv (fun N ↦ (N - 2) / N ^ 2) N = (4 - N) / N ^ 3 := by
  have hder : HasDerivAt (fun N ↦ (N - 2) / N ^ 2) _ N :=
    ((hasDerivAt_id' _).sub_const 2).fun_div ((hasDerivAt_id' _).fun_pow 2) (by positivity)
  rw [hder.deriv]
  field_simp
  ring

/-- The costs of dangling bonds, dimers and faulted atoms, less dm times the number of excess atoms, give an energy per primitive surface cell that is a quadratic polynomial in 1/N with the stated coefficients. -/
theorem energy_per_primitive_cell_in_powers_of_inverse_size (N ed em ef dm : ℝ) (hN : 0 < N) (hed : 0 < ed) (hem : 0 < em) (hef : 0 < ef)
    (hdm : 0 < dm) :
    (ed * (2 * ((N - 1) / 2) ^ 2 + 1) + 3 * ((N - 1) / 2) * em + ef * ((N - 1) / 2) * (2 * ((N - 1) / 2) + 1) - dm * (((N - 1) / 2) ^ 2 - (N - 1) / 2 - 2)) / N ^ 2 = (ed + ef) / 2 - dm / 4 - (ed - 3 * em / 2 + ef / 2 - dm) / N + (3 * (ed - em) / 2 + 5 * dm / 4) / N ^ 2 := by
  field_simp
  ring

end AtomCountsAndEnergyOfThe
